import Mathlib

/-!
# Extra growth beside an inert stripe mask under a diffusion layer

A growth species diffuses in steady state through a gas layer of thickness d and constant diffusivity D to a surface that consumes it at the rate k·n per area, where n is its concentration. The concentration at the top of the layer is fixed. An inert stripe mask covers part of the surface. There is no surface migration, and the disturbance is integrable, with no lateral flux at its outer ends.

W is the width of the mask and q = k·d/D. With θ the relative excess of the surface concentration over its maskless value, m is the integral of θ across the mask width, a length. The expression (W·q − m)/(1 + q) is E, the integral of θ across the open surface, which is also the integrated relative excess growth there.
-/

open Real

namespace ExtraGrowthBesideAnInertStripe

/-- The integrated excess growth E = (W·q − m)/(1 + q) satisfies the balance q·(E − W) = −(E + m) for the layer with fixed concentration at its top. -/
theorem excess_growth_satisfies_layer_balance (W q m : ℝ) (hW : 0 < W) (hq : 0 < q) (hm : 0 < m) :
    q * ((W * q - m) / (1 + q) - W) = -((W * q - m) / (1 + q) + m) := by
  field_simp
  ring

/-- The part of the material displaced by the mask that does not return as extra growth on the open surface, expressed as the length W − E with E = (W·q − m)/(1 + q), equals (W + m)/(1 + q). -/
theorem mask_width_sub_excess_growth (W q m : ℝ) (hW : 0 < W) (hq : 0 < q) (hm : 0 < m) :
    W - (W * q - m) / (1 + q) = (W + m) / (1 + q) := by
  field_simp
  ring

end ExtraGrowthBesideAnInertStripe
